import Mathlib

/-!
# Energies of a compressed surface layer in a strip model

The top layer of a crystal is modelled as parallel strips of width b on a rigid substrate with parabolic wells of period b. Strips move only across their length, and the layer repeats periodically. Energies are per unit strip length. Each strip carries surface energy gg·b, where gg is the surface energy per area. Neighbouring strips at distance d have energy ff·(d − b) + (k/2)·(d − b)², where ff is the surface stress and k the spring stiffness. A strip displaced by u from its well centre costs (w/2)·u². With three strips on two wells, one strip is centred in its well and the other two share a well, at distance s0 on either side of its centre. In the surface-stress relation, st is the strain of strips and wells together; in the uniform-compression energy, it is the number of added strips per well.
-/

open Real

namespace EnergiesOfACompressedSurfaceLayer

/-- The surface energy per actual area, (gg + ff·st)/(1 + st), has the derivative ff − gg with respect to the strain st at zero strain. -/
theorem deriv_surface_energy_per_actual_area_at_zero_strain (ff gg : ℝ) (hff : 0 < ff) (hgg : 0 < gg) :
    deriv (fun st ↦ (gg + ff * st) / (1 + st)) 0 = ff - gg := by
  have hder : HasDerivAt (fun st ↦ (gg + ff * st) / (1 + st)) _ 0 :=
    (((hasDerivAt_id' _).const_mul ff).const_add gg).fun_div ((hasDerivAt_id' _).const_add 1) (by positivity)
  rw [hder.deriv]
  ring

/-- For s0 = k·b/(3k + w), the energy of three strips on two wells minus that of two strips at the well centres is (k·b²/2)·(w + k)/(w + 3k) − (ff − gg)·b. -/
theorem energy_change_three_strips_on_two_wells (k w b ff gg s0 : ℝ) (hk : 0 < k) (hw : 0 < w) (hb : 0 < b) (hff : 0 < ff) (hgg : 0 < gg)
    (es0 : s0 = k * b / (3 * k + w)) :
    3 * gg * b + ff * (2 * s0 - b + (b - s0 - b) + (b - s0 - b)) + k / 2 * ((2 * s0 - b) ^ 2 + 2 * s0 ^ 2) + w * s0 ^ 2 - 2 * gg * b = k * b ^ 2 / 2 * (w + k) / (w + 3 * k) - (ff - gg) * b := by
  subst es0
  field_simp
  ring

/-- The uniform-compression energy k·b²/(2M) of M = 1/st + 1 strips, divided by the cell length b/st, equals k·b·st²/(2(1 + st)). -/
theorem uniform_compression_energy_per_area (k b st : ℝ) (hk : 0 < k) (hb : 0 < b) (hst : 0 < st) :
    k * b ^ 2 / 2 / (1 / st + 1) / (b / st) = k * b * st ^ 2 / 2 / (1 + st) := by
  field_simp

/-- For two strips in one well, displaced by k·b/(4k + w) to either side of its centre, the quadratic spring and well energies add up to (k·b²/2)·(w + 2k)/(w + 4k) per period. -/
theorem quadratic_energy_two_strips_on_one_well (k w b : ℝ) (hk : 0 < k) (hw : 0 < w) (hb : 0 < b) :
    k / 2 * (2 * (k * b / (4 * k + w)) - b) ^ 2 + 2 * k * (k * b / (4 * k + w)) ^ 2 + w * (k * b / (4 * k + w)) ^ 2 = k * b ^ 2 / 2 * (w + 2 * k) / (w + 4 * k) := by
  field_simp
  ring

end EnergiesOfACompressedSurfaceLayer
